import Mathlib

/-!
# Wafer gap and batch time in low-pressure CVD

Wafers stand coaxially in a hot-wall low-pressure CVD reactor, in a load of fixed length. A film grows on both faces of each wafer. The reactor runs at the highest pressure that the film's uniformity tolerance permits, where the growth rate at the wafer edge is bb·g, proportional to the gap g.

Here g is the free distance between facing wafers, w the wafer thickness, hh the film thickness on one face at the wafer edge, and tz the overhead time per batch, which does not depend on the gap. The pitch is g + w and the batch time is tz + hh/(bb·g). With the number of wafers treated as continuous, the throughput is the load length divided by the product of pitch and batch time. It is greatest at the optimum gap √(w·hh/(bb·tz)). The symbol sr is the optimum gap divided by w, and y is the actual gap divided by the optimum gap.
-/

open Real

namespace WaferGapAndBatchTimeIn

/-- The derivative of pitch times batch time with respect to the gap g is the overhead time multiplied by one minus the squared ratio of the optimum gap to g. -/
theorem deriv_pitch_mul_batch_time (g w hh bb tz : ℝ) (hg : 0 < g) (hw : 0 < w) (hhh : 0 < hh) (hbb : 0 < bb) (htz : 0 < tz) :
    deriv (fun g ↦ (g + w) * (tz + hh / (bb * g))) g = tz * (1 - w * hh / (bb * tz) / g ^ 2) := by
  have hder : HasDerivAt (fun g ↦ (g + w) * (tz + hh / (bb * g))) _ g :=
    ((hasDerivAt_id' _).add_const w).fun_mul (((hasDerivAt_const _ hh).fun_div ((hasDerivAt_id' _).const_mul bb) (by positivity)).const_add tz)
  rw [hder.deriv]
  field_simp
  ring

/-- At y times the optimum gap, the pitch in units of the wafer thickness multiplied by the batch time in units of the overhead time equals 1 + sr² + sr·(y + 1/y). -/
theorem pitch_mul_batch_time_at_scaled_optimum_gap (y sr : ℝ) (hy : 0 < y) (hsr : 0 < sr) :
    (y * sr + 1) * (1 + sr / y) = 1 + sr ^ 2 + sr * (y + 1 / y) := by
  field_simp
  ring

end WaferGapAndBatchTimeIn
